import Mathlib

/-!
# Kinetic-energy integral between two s Gaussians

Two unnormalised s Gaussians, s_A = exp(−a|r−A|²) and s_B = exp(−b|r−B|²), have exponents a, b > 0 and centres a distance R > 0 apart. Atomic units are used. Here p = a + b is the total exponent and m = ab/(a + b) the reduced exponent. The point r has Cartesian coordinates x, y, z, with B at the origin and A at (0, 0, R).

The overlap is S = ∫ s_A s_B d³r and the kinetic-energy integral is T = ∫ s_A (−½∇² s_B) d³r. The theorems are algebra and calculus steps in two derivations of T = m(3 − 2mR²)S. The following integrals are taken as given. In position space, T = 3bS − 2b² ∫|r−B|² s_A s_B d³r, and this second moment equals (3/(2p) + a²R²/p²)S. In momentum space, S = (4ab)^(−3/2) J(t) and T = −½(4ab)^(−3/2) dJ/dt at the parameter value t = 1/(4m), where J(t) = ∫ exp(−tk² + ik·(A−B)) d³k = (π/t)^(3/2) exp(−R²/(4t)).
-/

open Real

namespace KineticEnergyIntegralBetweenTwoS

/-- The exponents of the two Gaussians combine as a|r−A|² + b|r−B|² = p|r−P|² + mR², where the product centre P = (0, 0, aR/p) lies on the line between the two centres. -/
theorem gaussian_product_exponent_completed_square (x y z a b R m p : ℝ) (ha : 0 < a) (hb : 0 < b) (hR : 0 < R) (em : m = a * b / (a + b))
    (ep : p = a + b) :
    a * (x ^ 2 + y ^ 2 + (z - R) ^ 2) + b * (x ^ 2 + y ^ 2 + z ^ 2) = p * (x ^ 2 + y ^ 2 + (z - a * R / p) ^ 2) + m * R ^ 2 := by
  subst ep em
  field_simp
  ring

/-- The position-space expression for T/S, namely 3b − 2b²(3/(2p) + a²R²/p²), equals m(3 − 2mR²), which depends on the exponents only through the reduced exponent m. -/
theorem position_space_kinetic_overlap_ratio_in_reduced_exponent (a b R m p : ℝ) (ha : 0 < a) (hb : 0 < b) (hR : 0 < R) (em : m = a * b / (a + b))
    (ep : p = a + b) :
    3 * b - 2 * b ^ 2 * (3 / (2 * p) + a ^ 2 * R ^ 2 / p ^ 2) = m * (3 - 2 * m * R ^ 2) := by
  subst ep em
  field_simp
  ring

/-- For the momentum-space generating function J(t) = (π/t)^(3/2) exp(−R²/(4t)), the value of −½ dJ/dt at t = 1/(4m) equals m(3 − 2mR²) times the value of J there. -/
theorem momentum_space_generating_function_derivative_gives_kinetic_factor (a b R m : ℝ) (ha : 0 < a) (hb : 0 < b) (hR : 0 < R) (em : m = a * b / (a + b)) :
    (-deriv (fun t ↦ (√(π / t)) ^ 3 * exp ((-R ^ 2) / (4 * t))) (1 / (4 * m))) / 2 = m * (3 - 2 * m * R ^ 2) * ((√(π / (1 / (4 * m)))) ^ 3 * exp ((-R ^ 2) / (4 * (1 / (4 * m))))) := by
  subst em
  have hder : HasDerivAt (fun t ↦ (√(π / t)) ^ 3 * exp ((-R ^ 2) / (4 * t))) _ (1 / (4 * (a * b / (a + b)))) :=
    ((((hasDerivAt_const _ π).fun_div (hasDerivAt_id' _) (by positivity)).sqrt (by positivity)).fun_pow 3).fun_mul ((hasDerivAt_const _ (-R ^ 2)).fun_div ((hasDerivAt_id' _).const_mul 4) (by positivity)).exp
  rw [hder.deriv]
  grind

end KineticEnergyIntegralBetweenTwoS
